import Mathlib

/-!
# Factorised determinant and permanent norms for three ⁶Li atoms in overlapping microtraps

Three ⁶Li atoms in one spin state occupy three overlapping microtraps, with trap 3 equidistant from traps 1 and 2. Each trap has a normalised Gaussian orbital of the same width, and S is the Gram matrix of these orbitals. The symbol ws is the overlap S₁₂, and ys is the squared overlap S₁₃² = S₂₃²; both are positive. It is taken as given that the squared norm of the Slater determinant is det S = 1 − (2·ys + ws²) + 2·ys·ws, and that of the auxiliary permanent is per S = 1 + (2·ys + ws²) + 2·ys·ws. For traps 1 and 2 alone, the squared norms are 1 − ws² and 1 + ws². In these two-particle states, once normalised, the mean occupation of orbital 3 is identified as 2·ys/(1 + ws) for fermions and 2·ys·(1 + ws)/(1 + ws²) for bosons.
-/

open Real

namespace FactorisedDeterminantAndPermanentNormsFor

/-- For positive overlaps, the expression for det S equals the squared norm 1 − ws² of the two-trap determinant times the factor 1 − 2·ys/(1 + ws). -/
theorem gram_determinant_factorisation (ws ys : ℝ) (hws : 0 < ws) (hys : 0 < ys) :
    (1 - ws ^ 2) * (1 - 2 * ys / (1 + ws)) = 1 - (2 * ys + ws ^ 2) + 2 * ys * ws := by
  field_simp
  ring

/-- For positive overlaps, the expression for per S equals the squared norm 1 + ws² of the two-trap permanent times the factor 1 + 2·ys·(1 + ws)/(1 + ws²). -/
theorem gram_permanent_factorisation (ws ys : ℝ) (hws : 0 < ws) (hys : 0 < ys) :
    (1 + ws ^ 2) * (1 + 2 * ys * (1 + ws) / (1 + ws ^ 2)) = 1 + (2 * ys + ws ^ 2) + 2 * ys * ws := by
  field_simp
  ring

end FactorisedDeterminantAndPermanentNormsFor
